import Mathlib

/-!
# Coefficient ratios for the thickness of minimum threshold in a doped double-gate film

A fully depleted semiconductor film of thickness t, permittivity es and uniform acceptor density N lies between two identical gates at equal voltage, each with oxide capacitance C per unit area. Electrons occupy the lowest subband between impenetrable walls, with mass m across the film; q is the elementary charge and hb is ħ.

The thickness-dependent part of the threshold voltage is A·t + B/t², with acceptor coefficient A = qN/(2C) and confinement coefficient B = π²·hb²/(2qm). It is lowest at the thickness t* with t*³ = 2B/A. The acceptors' potential drop inside the film adds, to first order, G·t², where G = kp·qN/es and kp stands for 1/12 + 1/(4π²). The minimum then satisfies u³ + λu⁴ = 1, with u = t/t* and λ = 2G·t*/A. These relations are taken as given; the theorems simplify the two ratios algebraically.
-/

open Real

namespace CoefficientRatiosForTheThicknessOf

/-- For positive parameters, the ratio 2B/A of twice the confinement coefficient to the acceptor coefficient equals 2π²·hb²·C/(q²·N·m). -/
theorem twice_confinement_over_acceptor_coefficient (hb m q N C : ℝ) (hhb : 0 < hb) (hm : 0 < m) (hq : 0 < q) (hN : 0 < N) (hC : 0 < C) :
    2 * (π ^ 2 * hb ^ 2 / (2 * q * m)) / (q * N / (2 * C)) = 2 * π ^ 2 * hb ^ 2 * C / (q ^ 2 * N * m) := by
  field_simp

/-- For positive parameters, the slope 2G·t of the internal-drop term divided by the acceptor coefficient A equals 4·kp·C·t/es. At t = t* this ratio is λ. -/
theorem internal_drop_slope_over_acceptor_coefficient (t q N C es kp : ℝ) (ht : 0 < t) (hq : 0 < q) (hN : 0 < N) (hC : 0 < C) (hes : 0 < es)
    (hkp : 0 < kp) :
    2 * (kp * q * N / es) * t / (q * N / (2 * C)) = 4 * kp * C * t / es := by
  field_simp
  ring

end CoefficientRatiosForTheThicknessOf
